import Mathlib

/-!
# Average of configuration versus fractional occupation for an open shell

An open shell of M orthonormal spinors holds n electrons, with filling f = n/M. The average of configuration (AOC) weights all n-electron determinants equally, using common spinors. Two distinct spinors are then both occupied with probability w; fractional occupation (FO) wrongly uses f². U is the mean repulsion (Coulomb minus exchange) of two electrons in distinct open spinors. In the self-consistent-field conditions, the open-shell mean field carries the factor a = w/f² between open and empty spinors, and a+α between closed and open ones. A dielectric of constant ε, outside a spherical cavity of radius R enclosing the shell, lowers the pair repulsion by Scr = (1−1/ε)e²/(4πε₀R). It responds to each determinant separately and gives each electron the self-polarisation energy −Scr/2. The theorems are algebraic identities with M, n, U and Scr real.
-/

open Real

namespace AverageOfConfigurationVersusFractionalOccupation

/-- The pair weight w = f² − f(1−f)/(M−1), the form given by zero variance of the electron number, equals n(n−1)/(M(M−1)). -/
theorem pair_weight_at_fixed_electron_number (M n : ℝ) (hM : 0 < M) (hn : 0 < n) (hne : M - 1 ≠ 0) (hne1 : M * (M - 1) ≠ 0) :
    (n / M) ^ 2 - n / M * (1 - n / M) / (M - 1) = n * (n - 1) / (M * (M - 1)) := by
  field_simp
  ring

/-- The coupling constant a = M(n−1)/(n(M−1)), multiplied by f², gives the AOC pair weight n(n−1)/(M(M−1)). -/
theorem coupling_a_times_filling_squared_eq_pair_weight (M n : ℝ) (hM : 0 < M) (hn : 0 < n) (hne : n * (M - 1) ≠ 0) (hne1 : M * (M - 1) ≠ 0) :
    M * (n - 1) / (n * (M - 1)) * (n / M) ^ 2 = n * (n - 1) / (M * (M - 1)) := by
  field_simp

/-- For f ≠ 1 and a = M(n−1)/(n(M−1)), the second coupling constant α = (1−a)/(1−f) equals M/(n(M−1)). -/
theorem coupling_alpha_closed_form (M n : ℝ) (hM : 0 < M) (hn : 0 < n) (hne : 1 - n / M ≠ 0) (hne1 : n * (M - 1) ≠ 0) :
    (1 - M * (n - 1) / (n * (M - 1))) / (1 - n / M) = M / (n * (M - 1)) := by
  grind

/-- The factor a + α of the open-shell field in the closed–open condition equals M/(M−1), independent of n. -/
theorem closed_open_factor_independent_of_electron_number (M n : ℝ) (hM : 0 < M) (hn : 0 < n) (hne : n * (M - 1) ≠ 0) (hne1 : M - 1 ≠ 0) :
    M * (n - 1) / (n * (M - 1)) + M / (n * (M - 1)) = M / (M - 1) := by
  field_simp
  ring

/-- The open-shell repulsion term a·f·(M−1)·U of the mean AOC level equals the AOC repulsion energy of n electrons, n(n−1)U/2, minus that of n−1 electrons at the same U. -/
theorem aoc_level_repulsion_eq_energy_difference (M n U : ℝ) (hM : 0 < M) (hn : 0 < n) (hU : 0 < U) (hne : n * (M - 1) ≠ 0) :
    M * (n - 1) / (n * (M - 1)) * (n / M) * (M - 1) * U = n * (n - 1) * U / 2 - (n - 1) * (n - 2) * U / 2 := by
  grind

/-- The FO repulsion energy f²M(M−1)U/2 minus the AOC repulsion energy n(n−1)U/2 equals n(M−n)U/(2M). -/
theorem fractional_occupation_energy_error (M n U : ℝ) (hM : 0 < M) (hn : 0 < n) (hU : 0 < U) :
    (n / M) ^ 2 * M * (M - 1) * U / 2 - n * (n - 1) * U / 2 = n * (M - n) * U / (2 * M) := by
  field_simp
  ring

/-- The repulsion term f(M−1)U of the mean FO level minus the term (n−1)U of the mean AOC level equals (1−f)U. -/
theorem fractional_occupation_level_error (M n U : ℝ) (hM : 0 < M) (hn : 0 < n) (hU : 0 < U) :
    n / M * (M - 1) * U - (n - 1) * U = (1 - n / M) * U := by
  field_simp
  ring

/-- The energy −Scr/2 for each of n electrons and the energy −Scr for each of their n(n−1)/2 pairs add up to −Scr·n²/2. -/
theorem polarisation_energy_quadratic_in_electron_number (n Scr : ℝ) (hn : 0 < n) (hScr : 0 < Scr) :
    (-Scr) * n / 2 - Scr * n * (n - 1) / 2 = (-Scr) * n ^ 2 / 2 := by
  ring

/-- In the dielectric, the repulsion and polarisation part of the mean FO level is −Scr/2 + f(M−1)(U−Scr). Subtracting the change in the AOC repulsion and polarisation energy from n−1 to n electrons leaves (1−f)(U−Scr). -/
theorem screened_fractional_occupation_level_error (M n U Scr : ℝ) (hM : 0 < M) (hn : 0 < n) (hU : 0 < U) (hScr : 0 < Scr) :
    (-Scr) / 2 + n / M * (M - 1) * (U - Scr) - (U * n * (n - 1) / 2 - Scr * n ^ 2 / 2 - (U * (n - 1) * (n - 2) / 2 - Scr * (n - 1) ^ 2 / 2)) = (1 - n / M) * (U - Scr) := by
  field_simp
  ring

end AverageOfConfigurationVersusFractionalOccupation
